import Mathlib

/-!
# Diffusion with gas drift in a chemical transport tube

A solid A is carried along a tube by the reaction i A(s) + k B(g) = j C(g), from the source to the deposit. The ideal gas contains only B and C and does not react between the two ends. Transport is steady and one-dimensional at uniform pressure, without buoyant convection or thermal diffusion.

The coefficients of C and B are j and k, with j ≠ k. J is the molar flux of C per unit area towards the deposit, and −k*J/j is that of B. The coordinate z is not a length but the diffusion resistance between the source and a point in the gas: the integral of 1/(cD) over distance, with c the total concentration and D the diffusion coefficient. The mole fraction of C is x, or prof as a function of z. The drift factor is 1 − x + k*x/j, w0 is its value at the source, and s1 = 1 − k/j.
-/

open Real

namespace DiffusionWithGasDriftInA

/-- The mole fraction profile (1 − w0 exp(s1 J z))/s1 of C satisfies Fick's law with gas drift: the drift contribution minus the derivative of the profile with respect to z equals the flux J of C. -/
theorem exponential_profile_satisfies_fick_law_with_drift (j k J z w0 s1 prof : ℝ) (hj : 0 < j) (hk : 0 < k) (hJ : 0 < J) (hz : 0 < z)
    (hw0 : 0 < w0) (hne : s1 ≠ 0) (hne1 : 1 - k / j ≠ 0) (es1 : s1 = 1 - k / j)
    (eprof : prof = (1 - w0 * exp (s1 * J * z)) / s1) :
    prof * (J - k * J / j) - deriv (fun z ↦ (1 - w0 * exp ((1 - k / j) * J * z)) / (1 - k / j)) z = J := by
  subst eprof es1
  have hder : HasDerivAt (fun z ↦ (1 - w0 * exp ((1 - k / j) * J * z)) / (1 - k / j)) _ z :=
    ((((hasDerivAt_id' _).const_mul ((1 - k / j) * J)).exp.const_mul w0).const_sub 1).div_const (1 - k / j)
  rw [hder.deriv]
  grind

/-- The negative logarithm of the drift factor, divided by 1 − k/j, has the reciprocal of the drift factor as its derivative with respect to the mole fraction x of C. -/
theorem deriv_neg_log_drift_factor_div_eq_inv_drift_factor (x j k : ℝ) (hx : 0 < x) (hj : 0 < j) (hk : 0 < k) (hne : 1 - k / j ≠ 0)
    (hne1 : 1 - x + k * x / j ≠ 0) :
    deriv (fun x ↦ (-log (1 - x + k * x / j)) / (1 - k / j)) x = 1 / (1 - x + k * x / j) := by
  have hder : HasDerivAt (fun x ↦ (-log (1 - x + k * x / j)) / (1 - k / j)) _ x :=
    ((((hasDerivAt_id' _).const_sub 1).fun_add (((hasDerivAt_id' _).const_mul k).div_const j)).log hne1).fun_neg.div_const (1 - k / j)
  rw [hder.deriv]
  grind

end DiffusionWithGasDriftInA
